import Mathlib

/-!
# Algebraic steps for the levels of a linear molecule next to an ion

A linear molecule at fixed distance from an ion is a rigid rotor with rotational constant b and potential V₂P₂(x). Here P₂(x) = (3x²−1)/2, x = cos θ, and θ is the molecule's angle to the fixed ion–molecule axis.

In a free-rotor state, j is the angular momentum quantum number, Kq the projection on that axis in units of ħ, and wj the expectation value of P₂. The Legendre recurrence, taken as given, yields ⟨x²⟩ = a(j+1)² + a(j)², with a(j)² = (j²−Kq²)/(4j²−1).

For V₂ ≫ b the molecule librates about the T-shaped geometry, and v is the quantum number of the bending oscillator, with normalised eigenfunction χ(z), where z = (3V₂/(2b))^(1/4)·x. With p = 2v+1, the premises are ⟨z²⟩ = p/2, ⟨z⁴⟩ = 3(p²+1)/8 and ∫z²(dχ/dz)²dz = 1 + p⟨z²⟩ − ⟨z⁴⟩. This integral, times −b, contributes to the energy.
-/

open Real

namespace AlgebraicStepsForTheLevelsOf

/-- The cubic 4j³ + 6j² − 1, the Kq-independent part of the numerator of a(j+1)² + a(j)² over the denominator (2j−1)(2j+1)(2j+3), factors as (2j+1)(2j² + 2j − 1). -/
theorem cos_sq_numerator_factorization (j : ℝ) :
    4 * j ^ 3 + 6 * j ^ 2 - 1 = (2 * j + 1) * (2 * j ^ 2 + 2 * j - 1) := by
  ring

/-- For nonzero denominators, the sum a(j+1)² + a(j)², which gives ⟨cos²θ⟩ in a free-rotor state, equals (2j(j+1) − 1 − 2Kq²)/((2j−1)(2j+3)). -/
theorem sum_sq_recurrence_coefficients_closed_form (j Kq : ℝ) (hne : 4 * (j + 1) ^ 2 - 1 ≠ 0) (hne1 : 4 * j ^ 2 - 1 ≠ 0)
    (hne2 : (2 * j - 1) * (2 * j + 3) ≠ 0) :
    ((j + 1) ^ 2 - Kq ^ 2) / (4 * (j + 1) ^ 2 - 1) + (j ^ 2 - Kq ^ 2) / (4 * j ^ 2 - 1) = (2 * j * (j + 1) - 1 - 2 * Kq ^ 2) / ((2 * j - 1) * (2 * j + 3)) := by
  grind

/-- For a nonzero denominator, 3/2 times the closed form of ⟨cos²θ⟩, minus 1/2, equals wj = (j(j+1) − 3Kq²)/((2j−1)(2j+3)), the expression for the diagonal element of P₂. -/
theorem p2_diagonal_element_from_cos_sq (j Kq wj : ℝ) (hne : (2 * j - 1) * (2 * j + 3) ≠ 0)
    (ewj : wj = (j * (j + 1) - 3 * Kq ^ 2) / ((2 * j - 1) * (2 * j + 3))) :
    3 / 2 * (2 * j * (j + 1) - 1 - 2 * Kq ^ 2) / ((2 * j - 1) * (2 * j + 3)) - 1 / 2 = wj := by
  subst ewj
  grind

/-- With p = 2v+1 and the oscillator moments ⟨z²⟩ = p/2 and ⟨z⁴⟩ = 3(p²+1)/8 inserted, the combination 1 + p⟨z²⟩ − ⟨z⁴⟩ equals (2v² + 2v + 3)/4. -/
theorem bending_moment_combination_closed_form (v : ℝ) :
    1 + (2 * v + 1) ^ 2 / 2 - 3 * ((2 * v + 1) ^ 2 + 1) / 8 = (2 * v ^ 2 + 2 * v + 3) / 4 := by
  ring

end AlgebraicStepsForTheLevelsOf
